import Mathlib

/-!
# Error amplification in two-colour pyrometry

A two-colour pyrometer views an opaque wafer at temperature T through narrow, linear channels at wavelengths λ₁ < λ₂. Each receives only Wien radiance, proportional to exp(−c₂/(λᵢT)) with c₂ = hc/k_B, times a factor eᵢ (emissivity times coating transmission). The effective wavelength is L = λ₁λ₂/(λ₂−λ₁). The ratio temperature T_q is the reading that assumes e₁/e₂ = 1. Entering a quotient ρ instead gives the corrected reading T̂, with 1/T̂ = 1/T_q + (L/c₂) ln ρ. The one-colour readings Tᵢ have inverse-temperature errors uᵢ = 1/Tᵢ − 1/T, and the two-colour error is 1/T_q − 1/T = (λ₂u₁−λ₁u₂)/(λ₂−λ₁).

In the first theorem, th is T_q, b is c₂, g is L and r is ρ. In the other two, x is λ₁ and y is λ₂. In the second, p is u₁ and g is u₂.
-/

open Real

namespace ErrorAmplificationInTwoColourPyrometry

/-- At fixed ratio temperature T_q, and where 1/T_q + (L/c₂) ln ρ is nonzero, the derivative of the corrected reading T̂ with respect to the entered quotient ρ is −(L/(c₂ρ))/(1/T_q + (L/c₂) ln ρ)², that is, −LT̂²/(c₂ρ). -/
theorem deriv_corrected_reading_wrt_entered_quotient (th b g r : ℝ) (hth : 0 < th) (hb : 0 < b) (hg : 0 < g) (hr : 0 < r)
    (hne : 1 / th + g / b * log r ≠ 0) (hne1 : (1 / th + g / b * log r) ^ 2 ≠ 0) :
    deriv (fun r ↦ 1 / (1 / th + g / b * log r)) r = (-(g / (b * r))) / (1 / th + g / b * log r) ^ 2 := by
  have hder : HasDerivAt (fun r ↦ 1 / (1 / th + g / b * log r)) _ r :=
    (hasDerivAt_const _ 1).fun_div ((((hasDerivAt_id' _).log (by positivity)).const_mul (g / b)).const_add (1 / th)) hne
  rw [hder.deriv]
  ring

/-- For positive one-colour errors u₁ and u₂ in inverse temperature, the two-colour error (λ₂u₁ − λ₁u₂)/(λ₂ − λ₁) minus u₁ equals λ₁(u₁ − u₂)/(λ₂ − λ₁). -/
theorem two_colour_minus_one_colour_inverse_temperature_error (x y p g : ℝ) (hx : 0 < x) (hy : 0 < y) (hp : 0 < p) (hg : 0 < g) (hne : y - x ≠ 0) :
    (y * p - x * g) / (y - x) - p = x * (p - g) / (y - x) := by
  field_simp
  ring

/-- At fixed λ₁, the derivative of the effective wavelength L = λ₁λ₂/(λ₂ − λ₁) with respect to λ₂ is −λ₁²/(λ₂ − λ₁)². -/
theorem deriv_effective_wavelength_wrt_second_wavelength (x y : ℝ) (hx : 0 < x) (hy : 0 < y) (hne : y - x ≠ 0) (hne1 : (y - x) ^ 2 ≠ 0) :
    deriv (fun y ↦ x * y / (y - x)) y = (-x ^ 2) / (y - x) ^ 2 := by
  have hder : HasDerivAt (fun y ↦ x * y / (y - x)) _ y :=
    ((hasDerivAt_id' _).const_mul x).fun_div ((hasDerivAt_id' _).sub_const x) hne
  rw [hder.deriv]
  ring

end ErrorAmplificationInTwoColourPyrometry
